import Mathlib

/-!
# Hydrogen abstraction from a hydride: relaxation and net rate of one step

In an ideal gas at fixed temperature and volume, a hydrogen atom abstracts hydrogen in the reversible step MHₙ + H ⇌ MHₙ₋₁ + H₂, where M is C or Si and n is 1 to 4. The partial pressures of MHₙ, MHₙ₋₁, H and H₂ are pa, pb, ph and pm. The forward rate coefficient is k, the equilibrium constant is q, and the reverse rate coefficient is taken as k/q. Rates are changes of partial pressure per time.

For the relaxation in time t, ph and pm are held constant and only this step changes the amounts of MHₙ and MHₙ₋₁. Then y is the fraction of this pair present as MHₙ, y0 is its value at time zero, a = k·ph is the forward frequency, and b = (k/q)·pm is the reverse frequency.
-/

open Real

namespace HydrogenAbstractionFromAHydrideRelaxation

/-- The fraction y that starts at y0 and approaches b/(a + b) with the factor exp(−(a + b)t) satisfies the rate equation dy/dt = −a·y + b·(1 − y). -/
theorem exponential_relaxation_satisfies_rate_equation (t a b y0 y : ℝ) (ht : 0 < t) (ha : 0 < a) (hb : 0 < b) (hy0 : 0 < y0)
    (ey : y = b / (a + b) + (y0 - b / (a + b)) * exp ((-(a + b)) * t)) :
    deriv (fun t ↦ b / (a + b) + (y0 - b / (a + b)) * exp ((-(a + b)) * t)) t = (-a) * y + b * (1 - y) := by
  subst ey
  have hder : HasDerivAt (fun t ↦ b / (a + b) + (y0 - b / (a + b)) * exp ((-(a + b)) * t)) _ t :=
    (((hasDerivAt_id' _).const_mul (-(a + b))).exp.const_mul (y0 - b / (a + b))).const_add (b / (a + b))
  rw [hder.deriv]
  field_simp
  ring

/-- The net rate of the step, forward minus reverse, equals the forward rate times one minus the ratio of the reaction quotient pb·pm/(pa·ph) to the equilibrium constant q. -/
theorem net_rate_eq_forward_rate_mul_one_sub_quotient_ratio (k q pa pb ph pm : ℝ) (hk : 0 < k) (hq : 0 < q) (hpa : 0 < pa) (hpb : 0 < pb)
    (hph : 0 < ph) (hpm : 0 < pm) :
    k * pa * ph - k / q * pb * pm = k * pa * ph * (1 - pb * pm / (pa * ph * q)) := by
  field_simp

end HydrogenAbstractionFromAHydrideRelaxation
